import Mathlib

/-!
# Eliashberg functions of clean and disordered metals for bulk and membrane phonons

Electrons of a degenerate, locally neutral free-electron metal couple to longitudinal phonons, either in the bulk or in a thin membrane carrying a metal strip. The Eliashberg function is Dγ/(2π·hb·N1·w), where D is the number of phonon modes per angular frequency and metal volume, and γ is the rate at which electrons damp the phonon energy. The limiting forms of γ for long and short mean free path are premises.

Here w is the phonon angular frequency, hb the reduced Planck constant, N1 the electron density of states at the Fermi energy (per volume and energy, both spins), n1 the electron density, m1 the electron mass, v1 the Fermi speed, c1 the sound speed, l1 the electron mean free path, r1 the mass density of the bulk metal, and s1 the membrane's mass per area, strip included. The phonon wavenumber is w/c1.
-/

open Real

namespace EliashbergFunctionsOfCleanAndDisordered

/-- For bulk phonons in a clean metal, where the phonon wavenumber times the mean free path is large, the mode density and the damping rate give an Eliashberg function proportional to w², with the stated coefficient. -/
theorem eliashberg_bulk_clean (w hb N1 n1 m1 v1 c1 r1 : ℝ) (hw : 0 < w) (hhb : 0 < hb) (hN1 : 0 < N1) (hn1 : 0 < n1)
    (hm1 : 0 < m1) (hv1 : 0 < v1) (hc1 : 0 < c1) (hr1 : 0 < r1) :
    w ^ 2 / (2 * π ^ 2 * c1 ^ 3) * (π * n1 * m1 * v1 * w / (6 * r1 * c1)) / (2 * π * hb * N1 * w) = n1 * m1 * v1 / (24 * π ^ 2 * hb * N1 * r1 * c1 ^ 4) * w ^ 2 := by
  field_simp
  ring

/-- For bulk phonons in a disordered metal, where the phonon wavenumber times the mean free path is small, and with scatterers that move with the lattice, the Eliashberg function is proportional to l1·w³, with the stated coefficient. -/
theorem eliashberg_bulk_disordered_comoving_scatterers (w hb N1 n1 m1 v1 c1 r1 l1 : ℝ) (hw : 0 < w) (hhb : 0 < hb) (hN1 : 0 < N1) (hn1 : 0 < n1)
    (hm1 : 0 < m1) (hv1 : 0 < v1) (hc1 : 0 < c1) (hr1 : 0 < r1) (hl1 : 0 < l1) :
    w ^ 2 / (2 * π ^ 2 * c1 ^ 3) * (4 * n1 * m1 * v1 * l1 * w ^ 2 / (15 * r1 * c1 ^ 2)) / (2 * π * hb * N1 * w) = n1 * m1 * v1 * l1 / (15 * π ^ 3 * hb * N1 * r1 * c1 ^ 5) * w ^ 3 := by
  field_simp
  ring

/-- For bulk phonons in a disordered metal with scatterers at rest, the Eliashberg function is proportional to w/l1, with the stated coefficient. -/
theorem eliashberg_bulk_disordered_static_scatterers (w hb N1 n1 m1 v1 c1 r1 l1 : ℝ) (hw : 0 < w) (hhb : 0 < hb) (hN1 : 0 < N1) (hn1 : 0 < n1)
    (hm1 : 0 < m1) (hv1 : 0 < v1) (hc1 : 0 < c1) (hr1 : 0 < r1) (hl1 : 0 < l1) :
    w ^ 2 / (2 * π ^ 2 * c1 ^ 3) * (n1 * m1 * v1 / (r1 * l1)) / (2 * π * hb * N1 * w) = n1 * m1 * v1 / (4 * π ^ 3 * hb * N1 * r1 * c1 ^ 3 * l1) * w := by
  field_simp
  ring

/-- For membrane phonons and a clean metal strip, the Eliashberg function is proportional to w, with the stated coefficient. -/
theorem eliashberg_membrane_clean (w hb N1 n1 m1 v1 c1 s1 : ℝ) (hw : 0 < w) (hhb : 0 < hb) (hN1 : 0 < N1) (hn1 : 0 < n1)
    (hm1 : 0 < m1) (hv1 : 0 < v1) (hc1 : 0 < c1) (hs1 : 0 < s1) :
    w / (2 * π * c1 ^ 2 * s1) * (π * n1 * m1 * v1 * w / (6 * c1)) / (2 * π * hb * N1 * w) = n1 * m1 * v1 / (24 * π * hb * N1 * s1 * c1 ^ 3) * w := by
  field_simp
  ring

/-- For membrane phonons and a disordered metal strip whose scatterers move with the lattice, the Eliashberg function is proportional to l1·w², with the stated coefficient. -/
theorem eliashberg_membrane_disordered_comoving_scatterers (w hb N1 n1 m1 v1 c1 s1 l1 : ℝ) (hw : 0 < w) (hhb : 0 < hb) (hN1 : 0 < N1) (hn1 : 0 < n1)
    (hm1 : 0 < m1) (hv1 : 0 < v1) (hc1 : 0 < c1) (hs1 : 0 < s1) (hl1 : 0 < l1) :
    w / (2 * π * c1 ^ 2 * s1) * (4 * n1 * m1 * v1 * l1 * w ^ 2 / (15 * c1 ^ 2)) / (2 * π * hb * N1 * w) = n1 * m1 * v1 * l1 / (15 * π ^ 2 * hb * N1 * s1 * c1 ^ 4) * w ^ 2 := by
  field_simp
  ring

/-- For membrane phonons and a disordered metal strip with scatterers at rest, the Eliashberg function does not depend on the phonon frequency and is proportional to 1/l1, with the stated coefficient. -/
theorem eliashberg_membrane_disordered_static_scatterers (w hb N1 n1 m1 v1 c1 s1 l1 : ℝ) (hw : 0 < w) (hhb : 0 < hb) (hN1 : 0 < N1) (hn1 : 0 < n1)
    (hm1 : 0 < m1) (hv1 : 0 < v1) (hc1 : 0 < c1) (hs1 : 0 < s1) (hl1 : 0 < l1) :
    w / (2 * π * c1 ^ 2 * s1) * (n1 * m1 * v1 / l1) / (2 * π * hb * N1 * w) = n1 * m1 * v1 / (4 * π ^ 2 * hb * N1 * s1 * c1 ^ 2 * l1) := by
  field_simp
  ring

end EliashbergFunctionsOfCleanAndDisordered
